import Mathlib

/-!
# Steady states of a radiating rod with thermally activated conductivity

A thin rod at uniform temperature T is heated by an electric current and loses heat only by grey-body radiation from its side surface, with constant emissivity ε, to walls at zero temperature. Its conductivity is proportional to T^p e^(−W/T), where W is the activation temperature; the first theorem takes p = 0.

In the first theorem, w = W/T at the steady state, and b is the ratio of a constant series resistance to the steady resistance of the rod, with the total voltage fixed. Growth rates are multiplied by τ = cr/(2εσ_B T³), where c is the heat capacity per volume, r the rod radius and σ_B the Stefan–Boltzmann constant.

In the second theorem, x = T/W, and (4 − p) log x + 1/x is the logarithm of the squared steady rod voltage, up to an additive constant. The physical range there is 0 < p < 4, where x = 1/(4 − p) is positive.
-/

open Real

namespace SteadyStatesOfARadiatingRod

/-- The dimensionless growth rate of a uniform temperature perturbation, 2w/(1 + b) − w − 4, equals w(1 − b)/(1 + b) − 4. -/
theorem uniform_growth_rate_eq (w b : ℝ) (hw : 0 < w) (hb : 0 < b) :
    2 * w / (1 + b) - w - 4 = w * (1 - b) / (1 + b) - 4 := by
  field_simp
  ring

/-- For 0 < p < 4, the logarithm of the squared steady voltage has zero derivative with respect to x = T/W at x = 1/(4 − p), that is, at T = W/(4 − p). -/
theorem log_sq_voltage_deriv_eq_zero (p : ℝ) (hp : 0 < p) (hne : 4 - p ≠ 0) (hne1 : 1 / (4 - p) ≠ 0) :
    deriv (fun x ↦ (4 - p) * log x + 1 / x) (1 / (4 - p)) = 0 := by
  have hder : HasDerivAt (fun x ↦ (4 - p) * log x + 1 / x) _ (1 / (4 - p)) :=
    (((hasDerivAt_id' _).log (by positivity)).const_mul (4 - p)).fun_add ((hasDerivAt_const _ 1).fun_div (hasDerivAt_id' _) (by positivity))
  rw [hder.deriv]
  field_simp
  ring

end SteadyStatesOfARadiatingRod
